import Mathlib

/-!
# Silicide growth in a nanowire fed through a surface shell

A silicide segment grows along a silicon nanowire of core radius a, from a metal source to a flat front. Metal diffuses to the front through a surface shell of thickness w with diffusivity Dd. Concentration profiles are taken as quasi-steady, and the wire keeps its radius. Cd is the shell concentration at the source minus the equilibrium value at the front, Nm the number of metal atoms taken up per silicide volume, and tau the time since growth began. The shell has cross-section area, and geo is this divided by the core's cross-section.

The segment length is Lq for shell transport alone, Ltwo for a thin shell plus a core path, and Lr for a shell with a slow front reaction. qc is the core diffusivity times the concentration drop along the core, kk the reaction velocity, and ell = geo·Dd/kk.
-/

open Real

namespace SilicideGrowthInANanowireFed

/-- For the length Lq, which grows as the square root of time, the rate at which the growing silicide takes up metal equals the diffusive supply through the shell. -/
theorem parabolic_length_balances_uptake_and_shell_supply (a w Dd Cd Nm tau geo Lq area : ℝ) (ha : 0 < a) (hw : 0 < w) (hDd : 0 < Dd)
    (hCd : 0 < Cd) (hNm : 0 < Nm) (htau : 0 < tau) (egeo : geo = w * (2 * a + w) / a ^ 2)
    (eLq : Lq = √(2 * geo * Dd * Cd * tau / Nm)) (earea : area = π * w * (2 * a + w)) :
    Nm * π * a ^ 2 * deriv (fun tau ↦ √(2 * (w * (2 * a + w) / a ^ 2) * Dd * Cd * tau / Nm)) tau = area * Dd * Cd / Lq := by
  subst earea eLq egeo
  have hder : HasDerivAt (fun tau ↦ √(2 * (w * (2 * a + w) / a ^ 2) * Dd * Cd * tau / Nm)) _ tau :=
    (((hasDerivAt_id' _).const_mul (2 * (w * (2 * a + w) / a ^ 2) * Dd * Cd)).div_const Nm).sqrt (by positivity)
  rw [hder.deriv]
  field_simp

/-- For the length Ltwo, the metal uptake per unit time and core area equals the sum of the supplies through the thin shell and through the core. -/
theorem two_path_length_balances_uptake_and_supply (a w Dd Cd Nm tau qc Ltwo : ℝ) (ha : 0 < a) (hw : 0 < w) (hDd : 0 < Dd) (hCd : 0 < Cd)
    (hNm : 0 < Nm) (htau : 0 < tau) (hqc : 0 < qc)
    (eLtwo : Ltwo = √(tau * (4 * w * Dd * Cd / (Nm * a) + 2 * qc / Nm))) :
    Nm * deriv (fun tau ↦ √(tau * (4 * w * Dd * Cd / (Nm * a) + 2 * qc / Nm))) tau = (2 * w / a * Dd * Cd + qc) / Ltwo := by
  subst eLtwo
  have hder : HasDerivAt (fun tau ↦ √(tau * (4 * w * Dd * Cd / (Nm * a) + 2 * qc / Nm))) _ tau :=
    ((hasDerivAt_id' _).mul_const (4 * w * Dd * Cd / (Nm * a) + 2 * qc / Nm)).sqrt (by positivity)
  rw [hder.deriv]
  field_simp
  ring

/-- For the length Lr, the metal uptake per unit time and core area, multiplied by the sum of the diffusion resistance Lr/(geo·Dd) and the reaction resistance 1/kk, equals the concentration drop Cd. -/
theorem length_with_front_reaction_satisfies_series_law (a w Dd Cd Nm tau kk geo ell Lr : ℝ) (ha : 0 < a) (hw : 0 < w) (hDd : 0 < Dd)
    (hCd : 0 < Cd) (hNm : 0 < Nm) (htau : 0 < tau) (hkk : 0 < kk)
    (egeo : geo = w * (2 * a + w) / a ^ 2) (eell : ell = geo * Dd / kk)
    (eLr : Lr = √(ell ^ 2 + 2 * geo * Dd * Cd * tau / Nm) - ell) :
    Nm * deriv (fun tau ↦ √((w * (2 * a + w) / a ^ 2 * Dd / kk) ^ 2 + 2 * (w * (2 * a + w) / a ^ 2) * Dd * Cd * tau / Nm) - w * (2 * a + w) / a ^ 2 * Dd / kk) tau * (Lr / (geo * Dd) + 1 / kk) = Cd := by
  subst eLr eell egeo
  have hder : HasDerivAt (fun tau ↦ √((w * (2 * a + w) / a ^ 2 * Dd / kk) ^ 2 + 2 * (w * (2 * a + w) / a ^ 2) * Dd * Cd * tau / Nm) - w * (2 * a + w) / a ^ 2 * Dd / kk) _ tau :=
    (((((hasDerivAt_id' _).const_mul (2 * (w * (2 * a + w) / a ^ 2) * Dd * Cd)).div_const Nm).const_add ((w * (2 * a + w) / a ^ 2 * Dd / kk) ^ 2)).sqrt (by positivity)).sub_const (w * (2 * a + w) / a ^ 2 * Dd / kk)
  rw [hder.deriv]
  field_simp
  ring

end SilicideGrowthInANanowireFed
